import Mathlib

/-!
# Threshold and kinetic-energy identities for three Coulomb charges in the inverse-mass triangle

Three nonrelativistic particles with charges +e, −e, −e have normalised inverse masses a₁, a₂, a₃ summing to 1. Write k1 = a₁ and z = a₃−a₂ (the asymmetry), so a₂ = (1−k1−z)/2 and a₃ = (1−k1+z)/2. In scaled units, at zero total momentum, the kinetic energy is T = [a₁(p+q)²+a₂p²+a₃q²]/2. The momenta p, q of particles 2, 3 are represented here by positive real numbers pp, qq. The dissociation threshold is taken to be the lower atomic energy, −1/[2(a₁+min(a₂,a₃))]. The symmetric ion (z = 0) has relative binding gg, meaning that its energy is −(1+gg)/(1+k1).

In the segment theorem, k1 and k2 instead denote the same coordinate of two inverse-mass triples a and a′. There ka = a₁+a₂, kb = a₁′+a₂′, and s is the parameter along the segment (1−s)a+sa′.
-/

open Real

namespace ThresholdAndKineticEnergyIdentitiesFor

/-- For positive asymmetry z, the negative reciprocal of the threshold energy, 2(a₁+a₂), equals 1+k1−z. -/
theorem neg_inverse_threshold_in_terms_of_asymmetry (k1 z : ℝ) (hk1 : 0 < k1) (hz : 0 < z) :
    2 * (k1 + (1 - k1 - z) / 2) = 1 + k1 - z := by
  ring

/-- At fixed k1 and fixed scalar momenta, the derivative of the kinetic energy with respect to the asymmetry z is (qq²−pp²)/4. -/
theorem kinetic_energy_deriv_wrt_asymmetry (k1 pp qq z : ℝ) (hk1 : 0 < k1) (hpp : 0 < pp) (hqq : 0 < qq) (hz : 0 < z) :
    deriv (fun z ↦ (k1 * (pp + qq) ^ 2 + (1 - k1 - z) / 2 * pp ^ 2 + (1 - k1 + z) / 2 * qq ^ 2) / 2) z = (qq ^ 2 - pp ^ 2) / 4 := by
  have hder : HasDerivAt (fun z ↦ (k1 * (pp + qq) ^ 2 + (1 - k1 - z) / 2 * pp ^ 2 + (1 - k1 + z) / 2 * qq ^ 2) / 2) _ z :=
    ((((((hasDerivAt_id' _).const_sub (1 - k1)).div_const 2).mul_const (pp ^ 2)).const_add (k1 * (pp + qq) ^ 2)).fun_add ((((hasDerivAt_id' _).const_add (1 - k1)).div_const 2).mul_const (qq ^ 2))).div_const 2
  rw [hder.deriv]
  ring

/-- At the asymmetry z = gg(1+k1)/(1+gg), the threshold energy −1/(1+k1−z) equals the energy −(1+gg)/(1+k1) of the symmetric ion. -/
theorem threshold_at_band_edge_eq_symmetric_ion_energy (k1 gg : ℝ) (hk1 : 0 < k1) (hgg : 0 < gg) (hne : 1 + k1 - gg * (1 + k1) / (1 + gg) ≠ 0) :
    (-1) / (1 + k1 - gg * (1 + k1) / (1 + gg)) = (-(1 + gg)) / (1 + k1) := by
  field_simp
  ring

/-- A coordinate of the point (1−s)a+sa′ equals c times the same coordinate of the point (1−t)a/ka+ta′/kb, where c = (1−s)·ka+s·kb is assumed nonzero and t = s·kb/c. -/
theorem segment_coordinate_eq_multiple_of_rescaled_segment (k1 k2 ka kb s : ℝ) (hk1 : 0 < k1) (hk2 : 0 < k2) (hka : 0 < ka) (hkb : 0 < kb)
    (hs : 0 < s) (hne : (1 - s) * ka + s * kb ≠ 0) :
    ((1 - s) * ka + s * kb) * ((1 - s * kb / ((1 - s) * ka + s * kb)) * k1 / ka + s * kb / ((1 - s) * ka + s * kb) * k2 / kb) = (1 - s) * k1 + s * k2 := by
  field_simp
  ring

/-- For a₂ = a₃ = (1−k1)/2, the kinetic energy with scalar momenta equals (1+k1)(pp²+qq²)/4 + k1·pp·qq. -/
theorem kinetic_energy_of_symmetric_ion (k1 pp qq : ℝ) (hk1 : 0 < k1) (hpp : 0 < pp) (hqq : 0 < qq) :
    (k1 * (pp + qq) ^ 2 + (1 - k1) / 2 * (pp ^ 2 + qq ^ 2)) / 2 = (1 + k1) / 4 * (pp ^ 2 + qq ^ 2) + k1 * pp * qq := by
  ring

end ThresholdAndKineticEnergyIdentitiesFor
